import Mathlib

/-!
# Reverse Monte Carlo misfit and the equivalent pair potential

Reverse Monte Carlo fits N particles to pair data with weight exp(−χ²/2), where χ² sums squared deviations from readings divided by squared tolerances. It is compared with a fluid with pair potential u/kBT = Σλₖfₖ, where fₖ is datum k's pair function and λₖ = (mean − reading)/(N·tolerance²).

In the first three theorems, t is the tolerance and v the reading. First: y is a shell's pair count, treated as continuous, and n its ideal-gas count. Second: z is the shell's mean pair distribution value, n = N, b the density, y the shell volume. Third: y is a configuration's datum, z its pair-fluid mean, n = N.

The fourth assumes independent Gaussian density amplitudes for a shell's M wavevector pairs ±q: b = λ, n = M/N, v is the reference structure factor S₀, and n·log(1 + b·v/n) = −ln[Z(λ)/Z(0)]/N, with Z the partition function.
-/

open Real

namespace ReverseMonteCarloMisfitAndThe

/-- The derivative of a shell's contribution (y/n − v)²/(2t²) to χ²/2 with respect to its pair count y is the residual y/n − v divided by the squared tolerance and the ideal-gas count. -/
theorem half_misfit_deriv_pair_count (y n t v : ℝ) (hy : 0 < y) (hn : 0 < n) (ht : 0 < t) (hv : 0 < v) :
    deriv (fun y ↦ (y / n - v) ^ 2 / (2 * t ^ 2)) y = (y / n - v) / (t ^ 2 * n) := by
  have hder : HasDerivAt (fun y ↦ (y / n - v) ^ 2 / (2 * t ^ 2)) _ y :=
    ((((hasDerivAt_id' _).div_const n).sub_const v).fun_pow 2).div_const (2 * t ^ 2)
  rw [hder.deriv]
  ring

/-- For histogram data, the coefficient λ = (z − v)/(n·t²) times the shell's pair function 2/(b·y) equals the mean residual z − v divided by the squared tolerance and the ideal-gas count n·b·y/2. -/
theorem shell_potential_eq_mean_residual_over_variance_times_ideal_count (y z b n t v : ℝ) (hy : 0 < y) (hz : 0 < z) (hb : 0 < b) (hn : 0 < n) (ht : 0 < t)
    (hv : 0 < v) :
    (z - v) / (n * t ^ 2) * 2 / (b * y) = (z - v) / (t ^ 2 * n * b * y / 2) := by
  ring

/-- One datum's contribution to χ²/2 splits exactly into its value at the mean z, the linear term N·λ·(y − z) with λ = (z − v)/(N·t²), and the quadratic remainder (y − z)²/(2t²). -/
theorem half_misfit_expansion_about_mean (y z n t v : ℝ) (hy : 0 < y) (hz : 0 < z) (hn : 0 < n) (ht : 0 < t) (hv : 0 < v) :
    (y - v) ^ 2 / (2 * t ^ 2) = (z - v) ^ 2 / (2 * t ^ 2) + n * ((z - v) / (n * t ^ 2)) * (y - z) + (y - z) ^ 2 / (2 * t ^ 2) := by
  field_simp
  ring

/-- For λ > 0 and with μ = M/N, the derivative of μ·ln(1 + λS₀/μ) with respect to λ, which is the mean structure factor of the Gaussian model, equals 1/(1/S₀ + λ/μ). -/
theorem gaussian_model_log_partition_deriv (b n v : ℝ) (hb : 0 < b) (hn : 0 < n) (hv : 0 < v) :
    deriv (fun b ↦ n * log (1 + b * v / n)) b = 1 / (1 / v + b / n) := by
  have hder : HasDerivAt (fun b ↦ n * log (1 + b * v / n)) _ b :=
    (((((hasDerivAt_id' _).mul_const v).div_const n).const_add 1).log (by positivity)).const_mul n
  rw [hder.deriv]
  field_simp

end ReverseMonteCarloMisfitAndThe
